import Mathlib

/-!
# Fraction of wrong bits in an irradiated memory with flip-back

A static memory is irradiated with particles. A bit is wrong when it differs from the value first written, and a second flip makes it right again. Every bit starts right and flips at a constant rate per unit fluence, the same in both directions and for all bits, independently of earlier flips. Nothing else changes the memory. These premises give the probability p that a bit is wrong the initial value 0 and the rate equation dp/dF = s(1 − 2p). The theorems check that p = (1 − exp(−2sF))/2 meets both conditions.

Here F is the fluence (particles per unit area perpendicular to the beam) and s is the flip cross-section per bit. The symbol pw stands for (1 − exp(−2sF))/2, the probability that a bit is wrong at fluence F, which is also the expected fraction of wrong bits.
-/

open Real

namespace FractionOfWrongBitsInAn

/-- For a positive cross-section s, the wrong-bit probability (1 − exp(−2sF))/2 is zero at fluence F = 0. -/
theorem wrong_bit_probability_vanishes_at_zero_fluence (s : ℝ) (hs : 0 < s) :
    (1 - exp ((-2) * s * 0)) / 2 = 0 := by
  norm_num

/-- For positive cross-section s and positive fluence F, the derivative of the wrong-bit probability pw = (1 − exp(−2sF))/2 with respect to F equals s(1 − 2·pw). -/
theorem wrong_bit_probability_satisfies_rate_equation (s F pw : ℝ) (hs : 0 < s) (hF : 0 < F) (epw : pw = (1 - exp ((-2) * s * F)) / 2) :
    deriv (fun F ↦ (1 - exp ((-2) * s * F)) / 2) F = s * (1 - 2 * pw) := by
  subst epw
  have hder : HasDerivAt (fun F ↦ (1 - exp ((-2) * s * F)) / 2) _ F :=
    (((hasDerivAt_id' _).const_mul ((-2) * s)).exp.const_sub 1).div_const 2
  rw [hder.deriv]
  ring

end FractionOfWrongBitsInAn
